import Mathlib

/-!
# The Stripp–Kirkwood correction to the rotational partition function of an asymmetric top

A rigid, field-free top has positive rotational constants A, B, C (energies ħ²/(2Iᵢ), with principal moments of inertia Iᵢ, i = 1, 2, 3). At high temperature T, its rotational partition function is the classical one times 1 + Δ/kT + O(1/T²). The Stripp–Kirkwood coefficient, Del in Lean, is taken as given:

Δ = [2(A+B+C) − AB/C − BC/A − CA/B]/12.

It arises from expanding the orientational diffusion kernel about the free Gaussian G₀(x,s) ∝ exp(−(x₁²/A+x₂²/B+x₃²/C)/(4s)), where x parametrises rotations and s is an intermediate inverse temperature. Here t = 1/kT and u = s/t. With Λ₁ = x₃∂/∂x₂ − x₂∂/∂x₃, avLam is the average of (Λ₁²G₀)/G₀ at s over the normalised Gaussian weight proportional to G₀(x,t−s)G₀(x,s). This weight has ⟨x₂²⟩ = 2tBu(1−u) and ⟨x₃²⟩ = 2tCu(1−u). The expression for avLam in these moments is a hypothesis.
-/

open Real

namespace TheStrippKirkwoodCorrectionToThe

/-- If avLam = c(⟨x₃²⟩ − ⟨x₂²⟩) + c²⟨x₂²⟩⟨x₃²⟩, with c = (B − C)/(2tuBC) and the Gaussian moments given above, then avLam = −(B − C)²u(1 − u)/(BC). -/
theorem lambda_squared_average_simplifies (B C t u avLam : ℝ) (hB : 0 < B) (hC : 0 < C) (ht : 0 < t) (hu : 0 < u)
    (eavLam : avLam = (B - C) / (2 * (t * u) * B * C) * (2 * t * C * u * (1 - u) - 2 * t * B * u * (1 - u)) + ((B - C) / (2 * (t * u) * B * C)) ^ 2 * (2 * t * B * u * (1 - u)) * (2 * t * C * u * (1 - u))) :
    avLam = (-(B - C) ^ 2) / (B * C) * u * (1 - u) := by
  subst eavLam
  field_simp
  ring

/-- In terms of the reciprocal constants r₁ = 1/A, r₂ = 1/B, r₃ = 1/C, the coefficient Δ equals (ABC/12)[r₁(r₂ + r₃ − r₁) + r₂(r₃ + r₁ − r₂) + r₃(r₁ + r₂ − r₃)]. -/
theorem delta_in_reciprocal_rotational_constants (A B C Del : ℝ) (hA : 0 < A) (hB : 0 < B) (hC : 0 < C)
    (eDel : Del = (2 * A + 2 * B + 2 * C - A * B / C - B * C / A - C * A / B) / 12) :
    A * B * C / 12 * ((1 / B + 1 / C - 1 / A) / A + (1 / C + 1 / A - 1 / B) / B + (1 / A + 1 / B - 1 / C) / C) = Del := by
  subst eDel
  field_simp
  ring

end TheStrippKirkwoodCorrectionToThe
